import Mathlib

/-!
# Surface-layer loss of a flexing rectangular beam

A rectangular Euler–Bernoulli beam has width w and thickness hh along the bending direction, both including a lossy skin of thickness d on all four long faces. The lossless core has Young's modulus Ec; the skin, the only source of loss, has storage modulus Ea and loss modulus Eb. With f the skin's share of the second moment of area w·hh³/12, the quality factor is Q = (Ec(1−f) + Ea·f)/(Eb·f), where f = 1 − (1−2d/w)(1−2d/hh)³. These formulas are taken as given. To first order in d, f becomes f₀ = 2d/w + 6d/hh, and the thin-skin quality factor is Q₀ = Ec/(Eb·f₀). In the theorem on Q/Q₀, a is f and b is f₀; in the two theorems on f₀ − f, a = 2d/w and b = 2d/hh.
-/

open Real

namespace SurfaceLayerLossOfAFlexing

/-- The term of first order in d of the skin's share f, that is, d times the derivative of f with respect to d at d = 0, is f₀ = 2d(3w + hh)/(w·hh). -/
theorem skin_share_first_order_term (w hh d : ℝ) (hw : 0 < w) (hhh : 0 < hh) (hd : 0 < d) :
    d * deriv (fun d ↦ 1 - (1 - 2 * d / w) * (1 - 2 * d / hh) ^ 3) 0 = 2 * d * (3 * w + hh) / (w * hh) := by
  have hder : HasDerivAt (fun d ↦ 1 - (1 - 2 * d / w) * (1 - 2 * d / hh) ^ 3) _ 0 :=
    (((((hasDerivAt_id' _).const_mul 2).div_const w).const_sub 1).fun_mul (((((hasDerivAt_id' _).const_mul 2).div_const hh).const_sub 1).fun_pow 3)).const_sub 1
  rw [hder.deriv]
  grind

/-- The first-order second moment w·d·hh²/2 of the top and bottom layers, divided by that of the whole section, is three times their area fraction 2d/hh. -/
theorem top_and_bottom_share_is_three_times_area_fraction (w hh d : ℝ) (hw : 0 < w) (hhh : 0 < hh) (hd : 0 < d) :
    w * d * hh ^ 2 / 2 / (w * hh ^ 3 / 12) = 3 * (2 * d / hh) := by
  field_simp
  ring

/-- The first-order second moment d·hh³/6 of the two side layers, divided by that of the whole section, equals their area fraction 2d/w. -/
theorem side_share_equals_area_fraction (w hh d : ℝ) (hw : 0 < w) (hhh : 0 < hh) (hd : 0 < d) :
    d * hh ^ 3 / 6 / (w * hh ^ 3 / 12) = 2 * d / w := by
  field_simp
  ring

/-- With a standing for the share f and b for its first-order value f₀, the ratio of the full to the thin-skin quality factor is Q/Q₀ = f₀/f + f₀(Ea/Ec − 1). -/
theorem ratio_of_full_to_thin_skin_quality_factor (Ec Ea Eb a b : ℝ) (hEc : 0 < Ec) (hEa : 0 < Ea) (hEb : 0 < Eb) (ha : 0 < a) (hb : 0 < b) :
    (Ec * (1 - a) + Ea * a) / (Eb * a) / (Ec / (Eb * b)) = b / a + b * (Ea / Ec - 1) := by
  field_simp
  ring

/-- With a = 2d/w and b = 2d/hh, the difference f₀ − f between the first-order and the exact share of the skin is b²(3 − b) + ab(3 − 3b + b²). -/
theorem skin_share_remainder_as_sum (a b : ℝ) (ha : 0 < a) (hb : 0 < b) :
    a + 3 * b - (1 - (1 - a) * (1 - b) ^ 3) = b ^ 2 * (3 - b) + a * b * (3 - 3 * b + b ^ 2) := by
  ring

/-- With a = 2d/w and b = 2d/hh, the difference f₀ − f also equals 3b(a + b) − b²(3a + b(1 − a)). -/
theorem skin_share_remainder_as_difference (a b : ℝ) (ha : 0 < a) (hb : 0 < b) :
    a + 3 * b - (1 - (1 - a) * (1 - b) ^ 3) = 3 * b * (a + b) - b ^ 2 * (3 * a + b * (1 - a)) := by
  ring

/-- The thin-skin quality factor Q₀ equals the wide-ribbon value (Ec/Eb)·hh/(6d) divided by the shape factor 1 + hh/(3w). -/
theorem thin_skin_quality_factor_as_ribbon_value_over_shape_factor (w hh d Ec Eb : ℝ) (hw : 0 < w) (hhh : 0 < hh) (hd : 0 < d) (hEc : 0 < Ec) (hEb : 0 < Eb) :
    w * hh * Ec / (2 * d * (3 * w + hh) * Eb) = Ec / Eb * hh / (6 * d) / (1 + hh / (3 * w)) := by
  field_simp
  ring

/-- The side faces' term 2d/w makes up the fraction hh/(3w + hh) of the share f₀, to which the first-order loss is proportional. -/
theorem side_faces_fraction_of_first_order_loss (w hh d : ℝ) (hw : 0 < w) (hhh : 0 < hh) (hd : 0 < d) :
    2 * d / w / (2 * d / w + 6 * d / hh) = hh / (3 * w + hh) := by
  field_simp
  ring

/-- For a square section, w = hh, the skin's first-order share f₀ of the second moment is 8d/hh. -/
theorem square_section_first_order_skin_share (hh d : ℝ) (hhh : 0 < hh) (hd : 0 < d) :
    2 * d * (3 * hh + hh) / (hh * hh) = 8 * d / hh := by
  field_simp
  ring

/-- For a square section, the geometrical factor 1/f₀ of the thin-skin quality factor is three quarters of hh/(6d), its value for a wide ribbon with the same thickness and skin. -/
theorem square_section_has_three_quarters_of_ribbon_value (hh d : ℝ) (hhh : 0 < hh) (hd : 0 < d) :
    hh * hh / (2 * d * (3 * hh + hh)) / (hh / (6 * d)) = 3 / 4 := by
  field_simp
  ring

end SurfaceLayerLossOfAFlexing
